import Mathlib

/-!
# Contact circle of a rigid sphere pressed into a flat film

A rigid abrasive sphere of diameter D is pressed by a pad into a flat film. The film yields under a spherical cap of depth s, measured from its undisturbed surface, and the edge of the contact lies in that surface. D and s are positive, and depths up to the equator, s = D/2, are considered. The contact radius is the horizontal leg of a right triangle. Its hypotenuse is the sphere's radius D/2, and its vertical leg, from the sphere's centre to the undisturbed surface, is D/2 − s. By Pythagoras, the squared contact radius is (D/2)² − (D/2 − s)². Mistaking the diameter for the radius gives the faulty expression D² − (D − s)² instead. The theorems are algebraic identities for these two expressions.
-/

open Real

namespace ContactCircleOfARigidSphere

/-- At the equatorial depth s = D/2, the faulty expression D² − (D − s)² for the squared contact radius equals 3D²/4. -/
theorem faulty_contact_radius_sq_at_equator (D : ℝ) (hD : 0 < D) :
    D ^ 2 - (D - D / 2) ^ 2 = 3 * D ^ 2 / 4 := by
  ring

/-- For a sphere of diameter D at indentation depth s, the squared contact radius (D/2)² − (D/2 − s)² equals Ds − s². -/
theorem contact_radius_sq_in_diameter_and_depth (D s : ℝ) (hD : 0 < D) (hs : 0 < s) :
    (D / 2) ^ 2 - (D / 2 - s) ^ 2 = D * s - s ^ 2 := by
  ring

end ContactCircleOfARigidSphere
